import Mathlib

/-!
# Mean depth of electron–hole pair generation in an absorbing layer

Light falls at normal incidence on a semiconductor layer of thickness L whose absorption coefficient a is uniform and independent of intensity. It makes a single pass, without scattering or reflection at the back face, and each absorbed photon creates one electron–hole pair where it is absorbed. The depth z is measured from the illuminated face, and u = a·L is the optical thickness. The fraction of the entering photons that reaches depth z is exp(−a·z), so pairs are generated at a rate per unit depth proportional to a·exp(−a·z). Averaging z over this profile from 0 to L gives the mean generation depth 1/a − L/(exp(a·L) − 1). The theorems take this expression as given and rewrite it in terms of u, with u/L standing for the absorption coefficient or u/a for the thickness.
-/

open Real

namespace MeanDepthOfElectronHolePair

/-- For positive depth z and absorption coefficient a, the derivative with respect to z of the surviving photon fraction exp(−a·z) is −a times that fraction. -/
theorem deriv_surviving_photon_fraction (z a : ℝ) (hz : 0 < z) (ha : 0 < a) :
    deriv (fun z ↦ exp ((-a) * z)) z = (-a) * exp ((-a) * z) := by
  have hder : HasDerivAt (fun z ↦ exp ((-a) * z)) _ z :=
    ((hasDerivAt_id' _).const_mul (-a)).exp
  rw [hder.deriv]
  ring

/-- For a layer of thickness L > 0 and optical thickness u > 0, hence absorption coefficient u/L, the expression for the mean generation depth equals L·(1/u − 1/(exp(u) − 1)). -/
theorem mean_depth_eq_thickness_mul_function_of_optical_thickness (L u : ℝ) (hL : 0 < L) (hu : 0 < u) (hne : exp (u / L * L) - 1 ≠ 0)
    (hne1 : exp u - 1 ≠ 0) :
    1 / (u / L) - L / (exp (u / L * L) - 1) = L * (1 / u - 1 / (exp u - 1)) := by
  field_simp

/-- For a layer of absorption coefficient a > 0 and optical thickness u > 0, hence thickness u/a, the expression for the mean generation depth, in units of the absorption length 1/a, equals 1 − u/(exp(u) − 1). -/
theorem mean_depth_in_units_of_absorption_length (a u : ℝ) (ha : 0 < a) (hu : 0 < u) (hne : exp (a * (u / a)) - 1 ≠ 0)
    (hne1 : exp u - 1 ≠ 0) :
    a * (1 / a - u / a / (exp (a * (u / a)) - 1)) = 1 - u / (exp u - 1) := by
  field_simp

end MeanDepthOfElectronHolePair
